import Mathlib

/-!
# Hydroxide depletion in a developer puddle

A well-mixed puddle of aqueous base develops a resist film of the same area. Each dissolved acidic site neutralises one hydroxide ion, and the hydroxide suffices for all of them. Volumes are additive, and no liquid enters or leaves.

Hs is the initial depth of the puddle, hs the initial film thickness, and fs the fraction of the area that is cleared. ss is the concentration of acidic sites in the dissolving film, and cs the initial hydroxide concentration in the liquid. z is the removed thickness, averaged over the open area, and conc the hydroxide concentration at that z. For complete clearing, ds is the consumed fraction of the initial amount of hydroxide, and es is the growth of the liquid volume relative to its initial value.
-/

open Real

namespace HydroxideDepletionInADeveloperPuddle

/-- The derivative of the hydroxide concentration with respect to the mean removed thickness z is −fs · (ss + conc) / (Hs + fs · z). -/
theorem deriv_hydroxide_concentration_removed_thickness (Hs fs ss cs z conc : ℝ) (hHs : 0 < Hs) (hfs : 0 < fs) (hss : 0 < ss) (hcs : 0 < cs)
    (hz : 0 < z) (econc : conc = (cs * Hs - fs * ss * z) / (Hs + fs * z)) :
    deriv (fun z ↦ (cs * Hs - fs * ss * z) / (Hs + fs * z)) z = (-fs) * (ss + conc) / (Hs + fs * z) := by
  subst econc
  have hder : HasDerivAt (fun z ↦ (cs * Hs - fs * ss * z) / (Hs + fs * z)) _ z :=
    (((hasDerivAt_id' _).const_mul (fs * ss)).const_sub (cs * Hs)).fun_div (((hasDerivAt_id' _).const_mul fs).const_add Hs) (by positivity)
  rw [hder.deriv]
  field_simp
  ring

/-- When the open area is clear, the hydroxide concentration has fallen by the fraction (ds + es) / (1 + es) of its initial value. -/
theorem relative_concentration_fall_at_clearing (Hs hs fs ss cs ds es : ℝ) (hHs : 0 < Hs) (hhs : 0 < hs) (hfs : 0 < fs) (hss : 0 < ss)
    (hcs : 0 < cs) (eds : ds = fs * ss * hs / (Hs * cs)) (ees : es = fs * hs / Hs) :
    1 - (cs * Hs - fs * ss * hs) / (Hs + fs * hs) / cs = (ds + es) / (1 + es) := by
  subst ees eds
  field_simp
  ring

end HydroxideDepletionInADeveloperPuddle
